import Mathlib

/-!
# Feedforward gain for oxide polishing with a noisy thickness reading

An oxide film arrives at chemical-mechanical polishing with a thickness that varies from wafer to wafer. A reading taken before the polish is fed forward to correct the output. U is the variance of the true incoming thickness and M the variance of the reading error; the two deviations are independent and have mean zero. G is the sensitivity of the output to the incoming thickness deviation, and k is the gain, the fraction of the measured deviation that is compensated. The variance of the output is then V = G²((1 − k)²U + k²M), and it is smallest at the gain U/(U + M). The gain kw = (U + M)/(U + 2M) results when the variance of the readings, U + M, is mistaken for U in this formula.
-/

open Real

namespace FeedforwardGainForOxidePolishingWith

/-- The derivative of the output variance with respect to the gain k is 2G²(k(U + M) − U). -/
theorem deriv_output_variance_wrt_gain (k U M G : ℝ) (hk : 0 < k) (hU : 0 < U) (hM : 0 < M) (hG : 0 < G) :
    deriv (fun k ↦ G ^ 2 * ((1 - k) ^ 2 * U + k ^ 2 * M)) k = 2 * G ^ 2 * (k * (U + M) - U) := by
  have hder : HasDerivAt (fun k ↦ G ^ 2 * ((1 - k) ^ 2 * U + k ^ 2 * M)) _ k :=
    (((((hasDerivAt_id' _).const_sub 1).fun_pow 2).mul_const U).fun_add (((hasDerivAt_id' _).fun_pow 2).mul_const M)).const_mul (G ^ 2)
  rw [hder.deriv]
  ring

/-- The output variance is the sum of G²UM/(U + M), which does not depend on the gain, and G²(U + M) times the squared difference between the gain k and U/(U + M). -/
theorem output_variance_eq_residual_add_gain_offset_sq (k U M G V : ℝ) (hk : 0 < k) (hU : 0 < U) (hM : 0 < M) (hG : 0 < G)
    (eV : V = G ^ 2 * ((1 - k) ^ 2 * U + k ^ 2 * M)) :
    V = G ^ 2 * U * M / (U + M) + G ^ 2 * (U + M) * (k - U / (U + M)) ^ 2 := by
  subst eV
  field_simp
  ring

/-- The mistaken gain kw differs from the optimal gain U/(U + M) by M²/((U + M)(U + 2M)). -/
theorem mistaken_gain_sub_optimal_gain (U M kw : ℝ) (hU : 0 < U) (hM : 0 < M) (ekw : kw = (U + M) / (U + 2 * M)) :
    kw - U / (U + M) = M ^ 2 / ((U + M) * (U + 2 * M)) := by
  subst ekw
  field_simp
  ring

/-- The output variance at the mistaken gain kw minus that at the optimal gain U/(U + M) is G²M⁴/((U + M)(U + 2M)²). -/
theorem excess_output_variance_of_mistaken_gain (U M G kw : ℝ) (hU : 0 < U) (hM : 0 < M) (hG : 0 < G) (ekw : kw = (U + M) / (U + 2 * M)) :
    G ^ 2 * ((1 - kw) ^ 2 * U + kw ^ 2 * M) - G ^ 2 * ((1 - U / (U + M)) ^ 2 * U + (U / (U + M)) ^ 2 * M) = G ^ 2 * M ^ 4 / ((U + M) * (U + 2 * M) ^ 2) := by
  subst ekw
  field_simp
  ring

end FeedforwardGainForOxidePolishingWith
